import Mathlib

/-!
# Chlorination time and etch rate in cyclic copper etching

Copper is etched in cycles. A chlorine plasma turns the surface into chloride, then a hydrogen plasma clears all of it without consuming further copper. Each cycle starts on bare copper, and chlorination for a time t consumes copper to the depth D = a·√t. Clearing takes a time proportional to this depth, written b·√t, so b is a divided by the copper depth cleared per unit time. Each cycle also has a fixed dead time t0, in which neither step proceeds. The whole cycle lasts C = t + b·√t + t0, and the mean etch rate is D/C. For a copper film of finite thickness, x is the thickness of the whole film and n the number of cycles, each consuming the same depth x/n.
-/

open Real

namespace ChlorinationTimeAndEtchRateIn

/-- The cycle time per depth of copper consumed is the sum of (2√t₀ + b)/a, which does not contain the chlorination time t, and the square term (√t − √t₀)²/(a√t). -/
theorem cycle_time_per_depth_eq_constant_add_square (a b t t0 C D : ℝ) (ha : 0 < a) (hb : 0 < b) (ht : 0 < t) (ht0 : 0 < t0)
    (eC : C = t + b * √t + t0) (eD : D = a * √t) :
    C / D = (2 * √t0 + b) / a + (√t - √t0) ^ 2 / (a * √t) := by
  subst eD eC
  grind

/-- The marginal etch rate, which is the derivative of the copper depth with respect to t divided by that of the cycle time, equals a/(2√t + b), provided the latter derivative is not zero. -/
theorem marginal_etch_rate_eq (a b t t0 : ℝ) (ha : 0 < a) (hb : 0 < b) (ht : 0 < t) (ht0 : 0 < t0)
    (hne : deriv (fun t ↦ t + b * √t + t0) t ≠ 0) :
    deriv (fun t ↦ a * √t) t / deriv (fun t ↦ t + b * √t + t0) t = a / (2 * √t + b) := by
  have hder1 : HasDerivAt (fun t ↦ a * √t) _ t :=
    ((hasDerivAt_id' _).sqrt (by positivity)).const_mul a
  have hder2 : HasDerivAt (fun t ↦ t + b * √t + t0) _ t :=
    ((hasDerivAt_id' _).fun_add (((hasDerivAt_id' _).sqrt (by positivity)).const_mul b)).add_const t0
  rw [hder1.deriv, hder2.deriv]
  field_simp

/-- When the chlorination time equals the dead time t₀, the mean etch rate is a/(2√t₀ + b). -/
theorem mean_etch_rate_at_dead_time (a b t0 : ℝ) (ha : 0 < a) (hb : 0 < b) (ht0 : 0 < t0) :
    a * √t0 / (t0 + b * √t0 + t0) = a / (2 * √t0 + b) := by
  grind

/-- When a film of thickness x is etched in n + 1 equal cycles instead of n, the total of chlorination and dead time changes by t₀ − x²/(a²n(n + 1)). -/
theorem time_change_from_one_more_cycle (a t0 n x : ℝ) (ha : 0 < a) (ht0 : 0 < t0) (hn : 0 < n) (hx : 0 < x) :
    (n + 1) * t0 + x ^ 2 / (a ^ 2 * (n + 1)) - n * t0 - x ^ 2 / (a ^ 2 * n) = t0 - x ^ 2 / (a ^ 2 * n * (n + 1)) := by
  field_simp
  ring

end ChlorinationTimeAndEtchRateIn
